import Mathlib

/-!
# Humidity-dependent crack threshold in bonded silicon wafers: vapour, surface energy and plate bending

A crack between two bonded silicon wafers consumes water from ideal-gas air. kT is the thermal energy, ps the water partial pressure, M0 the number of water molecules in volume V, and V/vs one molecule's partition function. With Ns bonds per area, each consuming ns molecules of chemical potential mus and changing the solid's Gibbs energy by dg on breaking, the threshold energy release rate is Ns·(dg − ns·mus).

Each wafer is a thin (001) plate of thickness hs, clamped at the crack front. A rigid spacer of thickness ds separates them at distance aa, the crack length. c11, c12, c44 are the cubic elastic constants, ee the bending strain along [110], e33 the strain normal to the wafer, and Es the effective modulus. The pair's elastic energy per front length is taken as Es·hs³·ds²/(16·aa³). Parameters are assumed positive.
-/

open Real

namespace HumidityDependentCrackThresholdInBonded

/-- With the ideal-gas volume V = M0·kT/ps, the chemical potential kT·ln(M0·vs/V) of the water vapour equals kT·ln(ps·vs/kT). -/
theorem vapour_chemical_potential_in_terms_of_pressure (vs kT ps M0 : ℝ) (hvs : 0 < vs) (hkT : 0 < kT) (hps : 0 < ps) (hM0 : 0 < M0) :
    kT * log (M0 * vs / (M0 * kT / ps)) = kT * log (ps * vs / kT) := by
  field_simp

/-- The derivative of the surface free energy of one crack face, Ns·(dg − ns·mus)/2, with respect to the chemical potential mus is −ns·Ns/2, which is minus the number of consumed molecules per unit area of that face. -/
theorem face_energy_derivative_eq_neg_adsorption (ns Ns dg mus : ℝ) (hns : 0 < ns) (hNs : 0 < Ns) (hdg : 0 < dg) (hmus : 0 < mus) :
    deriv (fun mus ↦ Ns * (dg - ns * mus) / 2) mus = (-ns) * Ns / 2 := by
  have hder : HasDerivAt (fun mus ↦ Ns * (dg - ns * mus) / 2) _ mus :=
    ((((hasDerivAt_id' _).const_mul ns).const_sub dg).const_mul Ns).div_const 2
  rw [hder.deriv]
  ring

/-- For the strain components ε₁₁ = ε₂₂ = ε₁₂ = ee/2 and ε₃₃ = e33, with ee and e33 positive, the elastic energy density of a cubic crystal equals (c11 + c12)·ee²/4 + c44·ee²/2 + c12·ee·e33 + c11·e33²/2. -/
theorem cubic_energy_density_for_strain_along_110 (c11 c12 c44 ee e33 : ℝ) (hc11 : 0 < c11) (hc12 : 0 < c12) (hc44 : 0 < c44)
    (hee : 0 < ee) (he33 : 0 < e33) :
    c11 * ((ee / 2) ^ 2 + (ee / 2) ^ 2 + e33 ^ 2) / 2 + c12 * (ee / 2 * (ee / 2) + 2 * (ee / 2) * e33) + 2 * c44 * (ee / 2) ^ 2 = (c11 + c12) * ee ^ 2 / 4 + c44 * ee ^ 2 / 2 + c12 * ee * e33 + c11 * e33 ^ 2 / 2 := by
  ring

/-- The derivative of the elastic energy density with respect to the normal strain e33 vanishes at e33 = −c12·ee/c11, so this strain meets the condition for free plate surfaces. -/
theorem energy_density_stationary_at_relaxed_normal_strain (c11 c12 c44 ee : ℝ) (hc11 : 0 < c11) (hc12 : 0 < c12) (hc44 : 0 < c44) (hee : 0 < ee) :
    deriv (fun e33 ↦ (c11 + c12) * ee ^ 2 / 4 + c44 * ee ^ 2 / 2 + c12 * ee * e33 + c11 * e33 ^ 2 / 2) ((-c12) * ee / c11) = 0 := by
  have hder : HasDerivAt (fun e33 ↦ (c11 + c12) * ee ^ 2 / 4 + c44 * ee ^ 2 / 2 + c12 * ee * e33 + c11 * e33 ^ 2 / 2) _ ((-c12) * ee / c11) :=
    (((hasDerivAt_id' _).const_mul (c12 * ee)).const_add ((c11 + c12) * ee ^ 2 / 4 + c44 * ee ^ 2 / 2)).fun_add ((((hasDerivAt_id' _).fun_pow 2).const_mul c11).div_const 2)
  rw [hder.deriv]
  grind

/-- At the normal strain e33 = −c12·ee/c11, the elastic energy density equals ee²/2 times the effective modulus (c11 + c12)/2 + c44 − c12²/c11. -/
theorem relaxed_energy_density_effective_modulus (c11 c12 c44 ee : ℝ) (hc11 : 0 < c11) (hc12 : 0 < c12) (hc44 : 0 < c44) (hee : 0 < ee) :
    (c11 + c12) * ee ^ 2 / 4 + c44 * ee ^ 2 / 2 + c12 * ee * ((-c12) * ee / c11) + c11 * ((-c12) * ee / c11) ^ 2 / 2 = ((c11 + c12) / 2 + c44 - c12 ^ 2 / c11) * ee ^ 2 / 2 := by
  field_simp
  ring

/-- The deflection profile (ds/4)·(3x²/aa² − x³/aa³) of one wafer, with x measured from the crack front, equals half the spacer thickness at x = aa. -/
theorem deflection_at_spacer_eq_half_thickness (aa ds : ℝ) (haa : 0 < aa) (hds : 0 < ds) :
    ds * (3 * aa ^ 2 / aa ^ 2 - aa ^ 3 / aa ^ 3) / 4 = ds / 2 := by
  field_simp
  ring

/-- The energy release rate, minus the derivative of the elastic energy per front length Es·hs³·ds²/(16·aa³) with respect to the crack length aa, equals 3·Es·hs³·ds²/(16·aa⁴). -/
theorem energy_release_rate_of_wafer_pair (aa ds hs Es : ℝ) (haa : 0 < aa) (hds : 0 < ds) (hhs : 0 < hs) (hEs : 0 < Es) :
    -deriv (fun aa ↦ Es * hs ^ 3 * ds ^ 2 / (16 * aa ^ 3)) aa = 3 * Es * hs ^ 3 * ds ^ 2 / (16 * aa ^ 4) := by
  have hder : HasDerivAt (fun aa ↦ Es * hs ^ 3 * ds ^ 2 / (16 * aa ^ 3)) _ aa :=
    (hasDerivAt_const _ (Es * hs ^ 3 * ds ^ 2)).fun_div (((hasDerivAt_id' _).fun_pow 3).const_mul 16) (by positivity)
  rw [hder.deriv]
  field_simp
  ring

end HumidityDependentCrackThresholdInBonded
